import Mathlib

/-!
# Electron scattering from a point dipole and drift in an oscillating field

An electron scatters from a fixed point dipole. The Fourier integral of their interaction energy is taken over the angles first. Up to a constant factor, this leaves the radial integrand (sin x − x cos x)/x², where x = q r, q is the magnitude of the change in the electron's wave vector and r is the distance from the dipole.

In a gas of such dipoles, a force F₀ cos(ωt) drives electrons of mass m. Collisions are modelled as friction with a constant momentum-transfer frequency. Here nn is this frequency, ww is the angular drive frequency ω, and t is the time. The expression (nn cos(ww t) + ww sin(ww t))/(nn² + ww²) is the mean drift velocity divided by F₀/m.
-/

open Real

namespace ElectronScatteringFromAPointDipole

/-- For x > 0, the derivative of sin x / x with respect to x is minus the radial integrand (sin x − x cos x)/x². -/
theorem dipole_radial_integrand_eq_neg_deriv_sin_div (x : ℝ) (hx : 0 < x) :
    deriv (fun x ↦ sin x / x) x = (-(sin x - x * cos x)) / x ^ 2 := by
  have hder : HasDerivAt (fun x ↦ sin x / x) _ x :=
    (hasDerivAt_id' _).sin.fun_div (hasDerivAt_id' _) (by positivity)
  rw [hder.deriv]
  ring

/-- The stated periodic drift velocity satisfies the equation of motion with friction and an oscillating force: in units of F₀/m, its time derivative plus nn times the velocity equals cos(ww t). -/
theorem drift_velocity_satisfies_equation_of_motion (nn ww t : ℝ) (hnn : 0 < nn) (hww : 0 < ww) :
    deriv (fun t ↦ (nn * cos (ww * t) + ww * sin (ww * t)) / (nn ^ 2 + ww ^ 2)) t + nn * (nn * cos (ww * t) + ww * sin (ww * t)) / (nn ^ 2 + ww ^ 2) = cos (ww * t) := by
  have hder : HasDerivAt (fun t ↦ (nn * cos (ww * t) + ww * sin (ww * t)) / (nn ^ 2 + ww ^ 2)) _ t :=
    ((((hasDerivAt_id' _).const_mul ww).cos.const_mul nn).fun_add (((hasDerivAt_id' _).const_mul ww).sin.const_mul ww)).div_const (nn ^ 2 + ww ^ 2)
  rw [hder.deriv]
  field_simp
  ring

end ElectronScatteringFromAPointDipole
